import Mathlib

/-!
# Hydrogen permeation through a metal plate: activation energy and solubility

Hydrogen gas permeates a flat Pd–Ag plate, dissolving as H atoms. The gas is ideal, the solution dilute and ideal, and both faces are in equilibrium with the gas. The diffusivity is D0·exp(−b·ed) and the Sieverts constant (dissolved H concentration over the square root of pressure) is K0·exp(−b·hs). Here b = 1/(RT), ed is the activation energy of diffusion, hs is the solution enthalpy per mole of H atoms, and D0 and K0 are temperature-independent prefactors.

At one fixed temperature, Dm is the diffusivity, Km the Sieverts constant, Lm the plate thickness, and dr the square root of the upstream pressure minus that of the downstream pressure. The steady flux of H₂ molecules is Dm·Km·dr/(2·Lm). For a plate initially uniform at the downstream concentration, the time lag is Lm²/(6·Dm).
-/

open Real

namespace HydrogenPermeationThroughAMetalPlate

/-- The negative derivative of the logarithm of the permeability (diffusivity times Sieverts constant) with respect to 1/(RT) is the activation energy of diffusion plus the solution enthalpy. -/
theorem permeability_activation_energy_eq_diffusion_add_solution (b D0 K0 ed hs : ℝ) (hb : 0 < b) (hD0 : 0 < D0) (hK0 : 0 < K0) (hed : 0 < ed) :
    -deriv (fun b ↦ log (D0 * exp ((-b) * ed) * K0 * exp ((-b) * hs))) b = ed + hs := by
  have hder : HasDerivAt (fun b ↦ log (D0 * exp ((-b) * ed) * K0 * exp ((-b) * hs))) _ b :=
    (((((hasDerivAt_id' _).fun_neg.mul_const ed).exp.const_mul D0).mul_const K0).fun_mul ((hasDerivAt_id' _).fun_neg.mul_const hs).exp).log (by positivity)
  rw [hder.deriv]
  field_simp
  ring

/-- Twelve times the steady H₂ flux times the time lag, divided by the plate thickness and by the difference of the square roots of the pressures, equals the Sieverts constant. -/
theorem sieverts_constant_from_steady_flux_and_time_lag (Lm Dm Km dr : ℝ) (hLm : 0 < Lm) (hDm : 0 < Dm) (hKm : 0 < Km) (hdr : 0 < dr) :
    12 * (Dm * Km * dr / Lm / 2) * (Lm ^ 2 / (6 * Dm)) / (Lm * dr) = Km := by
  field_simp
  ring

end HydrogenPermeationThroughAMetalPlate
